import Mathlib

/-!
# Field gradient and snapback line in a current filament through a β-Ga₂O₃ drift layer

Electrons in a filament cross a β-Ga₂O₃ transistor's drift layer from the source side (depth x = 0) to the n/n⁺ drain interface (x = w). The model is steady and one-dimensional, without diffusion or avalanche-generated carriers. Donors of uniform density d are fully ionized; ep is the absolute permittivity and q the elementary charge. The field points toward −x, and its magnitude is assumed everywhere at least the saturation field es, so electrons move at the saturated velocity vs. With j the current density magnitude, their density is j/(q·vs). Gauss's law then makes the field magnitude linear in x. The snapback line gives, for j ≥ q·vs·d, the layer voltage that puts the interface at the critical avalanche field ec. The applied voltage u lies across the layer alone or, with a series ballast r (resistance times filament area), across layer and ballast together.
-/

open Real

namespace FieldGradientAndSnapbackLineIn

/-- The field magnitude u/w + (j − q·vs·d)/(ep·vs)·(x − w/2) at layer voltage u has a derivative with respect to depth x equal to q/ep times the electron density j/(q·vs) minus the donor density d. -/
theorem field_magnitude_gradient_proportional_to_electron_minus_donor_density (x w d ep q vs j u : ℝ) (hx : 0 < x) (hw : 0 < w) (hd : 0 < d) (hep : 0 < ep)
    (hq : 0 < q) (hvs : 0 < vs) (hj : 0 < j) (hu : 0 < u) :
    deriv (fun x ↦ u / w + (j - q * vs * d) / (ep * vs) * (x - w / 2)) x = q / ep * (j / (q * vs) - d) := by
  have hder : HasDerivAt (fun x ↦ u / w + (j - q * vs * d) / (ep * vs) * (x - w / 2)) _ x :=
    (((hasDerivAt_id' _).sub_const (w / 2)).const_mul ((j - q * vs * d) / (ep * vs))).const_add (u / w)
  rw [hder.deriv]
  field_simp

/-- The layer voltage on the snapback line, ec·w − q·w²/(2·ep)·(j/(q·vs) − d), has derivative −w²/(2·ep·vs) with respect to the current density j. This is minus the layer's space-charge resistance (resistance times area). -/
theorem snapback_line_slope_eq_neg_space_charge_resistance (w d ep q vs j ec : ℝ) (hw : 0 < w) (hd : 0 < d) (hep : 0 < ep) (hq : 0 < q)
    (hvs : 0 < vs) (hj : 0 < j) (hec : 0 < ec) :
    deriv (fun j ↦ ec * w - q * w ^ 2 / (2 * ep) * (j / (q * vs) - d)) j = (-w ^ 2) / (2 * ep * vs) := by
  have hder : HasDerivAt (fun j ↦ ec * w - q * w ^ 2 / (2 * ep) * (j / (q * vs) - d)) _ j :=
    ((((hasDerivAt_id' _).div_const (q * vs)).sub_const d).const_mul (q * w ^ 2 / (2 * ep))).const_sub (ec * w)
  rw [hder.deriv]
  field_simp

/-- At the current density j = q·vs·d + ep·vs·(ec − es)/w, the upper end of the snapback line's current range, the layer voltage on the line equals (ec + es)·w/2. -/
theorem snapback_voltage_at_upper_end_of_current_range (w d ep q vs ec es : ℝ) (hw : 0 < w) (hd : 0 < d) (hep : 0 < ep) (hq : 0 < q)
    (hvs : 0 < vs) (hec : 0 < ec) (hes : 0 < es) :
    ec * w - q * w ^ 2 / (2 * ep) * ((q * vs * d + ep * vs * (ec - es) / w) / (q * vs) - d) = (ec + es) * w / 2 := by
  field_simp
  ring

/-- With a series ballast r and a fixed supply voltage u, the field magnitude at the n/n⁺ interface, (u − r·j)/w + (j/vs − q·d)·w/(2·ep), has derivative (w²/(2·ep·vs) − r)/w with respect to the current density j. This is the difference between the space-charge resistance and the ballast, divided by the layer thickness. -/
theorem interface_field_slope_in_current_density_with_ballast (w d ep q vs j r u : ℝ) (hw : 0 < w) (hd : 0 < d) (hep : 0 < ep) (hq : 0 < q)
    (hvs : 0 < vs) (hj : 0 < j) (hr : 0 < r) (hu : 0 < u) :
    deriv (fun j ↦ (u - r * j) / w + (j / vs - q * d) * w / (2 * ep)) j = (w ^ 2 / (2 * ep * vs) - r) / w := by
  have hder : HasDerivAt (fun j ↦ (u - r * j) / w + (j / vs - q * d) * w / (2 * ep)) _ j :=
    ((((hasDerivAt_id' _).const_mul r).const_sub u).div_const w).fun_add (((((hasDerivAt_id' _).div_const vs).sub_const (q * d)).mul_const w).div_const (2 * ep))
  rw [hder.deriv]
  field_simp
  ring

end FieldGradientAndSnapbackLineIn
